import Mathlib

/-!
# Six-jump vacancy cycles and the diffusion ratio D_Ag/D_Mg in ordered AgMg

In stoichiometric, fully ordered AgMg (B2 structure), atoms diffuse by completed, mutually uncorrelated six-jump vacancy cycles on four-site rings. For a vacancy starting on an Ag site, each cycle moves one Ag atom along one ring diagonal and exchanges two Mg atoms along the other. With the lattice constant as unit of length, the squared Ag and Mg diagonals are 2 and 1 for the 12 long-Ag rings, 1 and 2 for the 12 long-Mg rings, and 1 and 1 for the 24 bent rings. k1, k2 and k3 are the completion rates of one long-Ag, one long-Mg and one bent ring, both senses of rotation included; ratio is D_Ag/D_Mg for these starts.

v and w are the weights (vacancy fraction times rate per ring) of starts on Ag and on Mg sites, when all rings for a given kind of start have equal rates.
-/

open Real

namespace SixJumpVacancyCyclesAndThe

/-- For vacancies starting on Ag sites, the summed squared displacements of Ag divided by those of Mg, written with the ring counts and two Mg atoms per cycle, equal (2 k1 + k2 + 2 k3)/(2 k1 + 4 k2 + 4 k3). -/
theorem diffusion_ratio_from_ring_counts (k1 k2 k3 ratio : ℝ) (hk1 : 0 < k1) (hk2 : 0 < k2) (hk3 : 0 < k3)
    (eratio : ratio = (2 * k1 + k2 + 2 * k3) / (2 * k1 + 4 * k2 + 4 * k3)) :
    (12 * 2 * k1 + 12 * k2 + 24 * k3) / (2 * (12 * k1 + 12 * 2 * k2 + 24 * k3)) = ratio := by
  subst eratio
  field_simp
  ring

/-- With equal ring rates for each kind of start, D_Ag/D_Mg for starts on both kinds of site differs from 1/2 by 3w/(4v + 2w). -/
theorem mixed_start_ratio_minus_one_half (v w : ℝ) (hv : 0 < v) (hw : 0 < w) :
    (5 * v + 10 * w) / (10 * v + 5 * w) - 1 / 2 = 3 * w / (4 * v + 2 * w) := by
  field_simp
  ring

/-- With equal ring rates for each kind of start, D_Ag/D_Mg for starts on both kinds of site falls short of 2 by 3v/(2v + w). -/
theorem two_minus_mixed_start_ratio (v w : ℝ) (hv : 0 < v) (hw : 0 < w) :
    2 - (5 * v + 10 * w) / (10 * v + 5 * w) = 3 * v / (2 * v + w) := by
  field_simp
  ring

/-- If the long-Ag and long-Mg rings have the same rate k1, D_Ag/D_Mg for vacancies starting on Ag sites is 1/2 for every positive bent-ring rate k3. -/
theorem ratio_eq_half_of_equal_long_ring_rates (k1 k3 : ℝ) (hk1 : 0 < k1) (hk3 : 0 < k3) :
    (2 * k1 + k1 + 2 * k3) / (2 * k1 + 4 * k1 + 4 * k3) = 1 / 2 := by
  field_simp
  ring

/-- For vacancies starting on Ag sites, D_Ag/D_Mg differs from 1/4 by (6 k1 + 4 k3)/(4 (2 k1 + 4 k2 + 4 k3)). -/
theorem ag_start_ratio_minus_one_quarter (k1 k2 k3 ratio : ℝ) (hk1 : 0 < k1) (hk2 : 0 < k2) (hk3 : 0 < k3)
    (eratio : ratio = (2 * k1 + k2 + 2 * k3) / (2 * k1 + 4 * k2 + 4 * k3)) :
    ratio - 1 / 4 = (6 * k1 + 4 * k3) / (4 * (2 * k1 + 4 * k2 + 4 * k3)) := by
  subst eratio
  field_simp
  ring

/-- For vacancies starting on Ag sites, D_Ag/D_Mg falls short of 1 by (3 k2 + 2 k3)/(2 k1 + 4 k2 + 4 k3). -/
theorem one_minus_ag_start_ratio (k1 k2 k3 ratio : ℝ) (hk1 : 0 < k1) (hk2 : 0 < k2) (hk3 : 0 < k3)
    (eratio : ratio = (2 * k1 + k2 + 2 * k3) / (2 * k1 + 4 * k2 + 4 * k3)) :
    1 - ratio = (3 * k2 + 2 * k3) / (2 * k1 + 4 * k2 + 4 * k3) := by
  subst eratio
  field_simp
  ring

end SixJumpVacancyCyclesAndThe
